import Mathlib

/-!
# Mulliken's two-state model of a donor–acceptor complex

A closed-shell donor D and acceptor A at fixed geometry are described by mixing two real, normalised states: the no-bond state ψ₀(D,A) and the higher dative state ψ₁(D⁺A⁻), with Hamiltonian matrix elements Hᵢⱼ. In the theorems, s is the overlap ⟨ψ₀|ψ₁⟩, taken positive; w is H₀₀; h01 is H₀₁; d is the gap H₁₁ − H₀₀ > 0. The couplings are p = H₀₁ − s·H₀₀ and p1 = H₀₁ − s·H₁₁, and z is a constant added to the Hamiltonian. Energies x measured from H₀₀ solve the secular equation f(x) = (1 − s²)x² − (d − 2sp)x − p² = 0, with lower root xm and upper root xp. At weak coupling the charge-transfer energy is d + C₂/d to second order, where C₂ = p² + p1². In a donor series with common s and p, dr is a reference donor's gap.
-/

open Real

namespace MullikenSTwoStateModelOf

/-- With H₁₁ = w + d, the coupling H₀₁ − s·H₁₁ equals p1 = p − s·d. -/
theorem dative_coupling_from_no_bond_coupling (s d p w h01 p1 : ℝ) (hs : 0 < s) (hd : 0 < d) (eh01 : h01 = p + s * w)
    (ep1 : p1 = p - s * d) :
    h01 - s * (w + d) = p1 := by
  subst ep1 eh01
  ring

/-- A shift of the energy zero that adds z to H₀₀ and s·z to H₀₁ leaves the coupling p unchanged. -/
theorem no_bond_coupling_invariant_under_energy_shift (s p w z h01 : ℝ) (hs : 0 < s) (eh01 : h01 = p + s * w) :
    h01 + s * z - s * (w + z) = p := by
  subst eh01
  ring

/-- With p1 = p − s·d, the discriminant of the secular equation equals d² + 4·p·p1. -/
theorem secular_discriminant_in_terms_of_couplings (s d p p1 : ℝ) (hs : 0 < s) (hd : 0 < d) (ep1 : p1 = p - s * d) :
    (d - 2 * s * p) ^ 2 + 4 * (1 - s ^ 2) * p ^ 2 = d ^ 2 + 4 * p * p1 := by
  subst ep1
  ring

/-- At the dative level x = d, the secular polynomial f has the value −p1². -/
theorem secular_polynomial_at_dative_level (s d p p1 : ℝ) (hs : 0 < s) (hd : 0 < d) (ep1 : p1 = p - s * d) :
    (1 - s ^ 2) * d ^ 2 - (d - 2 * s * p) * d - p ^ 2 = -p1 ^ 2 := by
  subst ep1
  ring

/-- For s² ≠ 1 and xm, xp given by the closed-form root expressions, the charge-transfer energy xp − xm equals √(d² + 4·p·p1)/(1 − s²). -/
theorem charge_transfer_energy_closed_form (s d p p1 xm xp : ℝ) (hs : 0 < s) (hd : 0 < d) (hne : 2 * (1 - s ^ 2) ≠ 0)
    (hne1 : 1 - s ^ 2 ≠ 0) (ep1 : p1 = p - s * d)
    (exm : xm = (d - 2 * s * p - √(d ^ 2 + 4 * p * p1)) / (2 * (1 - s ^ 2)))
    (exp : xp = (d - 2 * s * p + √(d ^ 2 + 4 * p * p1)) / (2 * (1 - s ^ 2))) :
    xp - xm = √(d ^ 2 + 4 * p * p1) / (1 - s ^ 2) := by
  subst exp exm ep1
  field_simp
  ring

/-- With p1/d as the first-order ratio of the no-bond to the dative coefficient in the excited state, the second-order expression (p1/d)² + s·p1/d for that state's Mulliken no-bond weight equals p·p1/d². -/
theorem excited_state_no_bond_weight_second_order (s d p p1 : ℝ) (hs : 0 < s) (hd : 0 < d) (ep1 : p1 = p - s * d) :
    (p1 / d) ^ 2 + s * p1 / d = p * p1 / d ^ 2 := by
  subst ep1
  field_simp
  ring

/-- At fixed s and p, the term C₂/d of the charge-transfer energy, minus the same term with C₂ frozen at its value for the reference gap dr, equals s(d − dr)(s(d + dr) − 2p)/d. -/
theorem term_omitted_by_freezing_c2_at_reference_donor (s d dr p : ℝ) (hs : 0 < s) (hd : 0 < d) (hdr : 0 < dr) :
    (p ^ 2 + (p - s * d) ^ 2 - (p ^ 2 + (p - s * dr) ^ 2)) / d = s * (d - dr) * (s * (d + dr) - 2 * p) / d := by
  ring

end MullikenSTwoStateModelOf
